import Mathlib

/-!
# Dynamical mean-field theory on the Bethe lattice: band edges of the half-filled Falicov-Kimball model

Fermions occupy a Bethe lattice with coordination z→∞ and hopping t/√z, in a homogeneous state. Across d bonds, the Green's function G is O(z^(−d/2)) and the self-energy Σ is O(z^(−3d/2)). Sites i and k are ell bonds apart; the path from i to j shares p bonds with the path to k, then branches off for q bonds.

In the half-filled Falicov-Kimball model, mobile fermions repel immobile ones (mean occupation 1/2) with on-site energy U, and u = U/2 is the chemical potential. With frequency ω and hybridisation function Δ, a = ω−Δ, and the impurity's inverse bare propagator is a+u. Self-consistency, Δ = t²G with local G, gives ω = a(1+t²/(a²−u²)). Band edges satisfy dω/da = 0, that is, (a²−u²)² = t²(a²+u²). Rr is √(t²+2U²), so u² = (Rr²−t²)/8. The theorems use real variables, although a is generally complex.
-/

open Real

namespace DynamicalMeanFieldTheoryOnThe

/-- In the Dyson term ∑_j Σ_ij G_jk, the exponents of z from the number of sites j (q), from the self-energy (−3(p+q)/2) and from the propagator (−(ell−p+q)/2) add up to −ell/2 − (p+q). -/
theorem off_site_self_energy_term_exponent (p q ell : ℝ) :
    q - 3 * (p + q) / 2 - (ell - p + q) / 2 = (-ell) / 2 - (p + q) := by
  ring

/-- For positive a and u with a ≠ u, the equal-weight average of the impurity propagators without an immobile fermion, 1/(a+u), and with one, 1/(a+u−2u), is a/(a²−u²). -/
theorem impurity_green_function_at_half_filling (a u : ℝ) (ha : 0 < a) (hu : 0 < u) (hne : a + u - 2 * u ≠ 0) (hne1 : a ^ 2 - u ^ 2 ≠ 0) :
    (1 / (a + u) + 1 / (a + u - 2 * u)) / 2 = a / (a ^ 2 - u ^ 2) := by
  grind

/-- For positive a and u with a ≠ u, and G the average of 1/(a+u) and 1/(a−u), the self-energy a + u − 1/G equals u + u²/a. -/
theorem impurity_self_energy_at_half_filling (a u : ℝ) (ha : 0 < a) (hu : 0 < u) (hne : (1 / (a + u) + 1 / (a - u)) / 2 ≠ 0)
    (hne1 : a - u ≠ 0) :
    a + u - 1 / ((1 / (a + u) + 1 / (a - u)) / 2) = u + u ^ 2 / a := by
  grind

/-- With u² = (Rr²−t²)/8, the value a² = (Rr+t)(Rr+3t)/8 satisfies the band-edge condition (a²−u²)² = t²(a²+u²). -/
theorem outer_root_satisfies_band_edge_condition (t Rr : ℝ) (ht : 0 < t) (hRr : 0 < Rr) :
    ((Rr + t) * (Rr + 3 * t) / 8 - (Rr ^ 2 - t ^ 2) / 8) ^ 2 = t ^ 2 * ((Rr + t) * (Rr + 3 * t) / 8 + (Rr ^ 2 - t ^ 2) / 8) := by
  ring

/-- With u² = (Rr²−t²)/8, the value a² = (Rr−t)(Rr−3t)/8 satisfies the band-edge condition (a²−u²)² = t²(a²+u²). -/
theorem inner_root_satisfies_band_edge_condition (t Rr : ℝ) (ht : 0 < t) (hRr : 0 < Rr) :
    ((Rr - t) * (Rr - 3 * t) / 8 - (Rr ^ 2 - t ^ 2) / 8) ^ 2 = t ^ 2 * ((Rr - t) * (Rr - 3 * t) / 8 + (Rr ^ 2 - t ^ 2) / 8) := by
  ring

/-- At the outer root a² = (Rr+t)(Rr+3t)/8, with a² ≠ u², the squared frequency ω² = a²(1+t²/(a²−u²))² equals (Rr+3t)³/(8(Rr+t)). -/
theorem squared_frequency_at_outer_root (t Rr : ℝ) (ht : 0 < t) (hRr : 0 < Rr)
    (hne : (Rr + t) * (Rr + 3 * t) / 8 - (Rr ^ 2 - t ^ 2) / 8 ≠ 0) :
    (Rr + t) * (Rr + 3 * t) / 8 * (1 + t ^ 2 / ((Rr + t) * (Rr + 3 * t) / 8 - (Rr ^ 2 - t ^ 2) / 8)) ^ 2 = (Rr + 3 * t) ^ 3 / (8 * (Rr + t)) := by
  grind

/-- At the inner root a² = (Rr−t)(Rr−3t)/8, with a² ≠ u² and Rr ≠ t, the squared frequency ω² = a²(1+t²/(a²−u²))² equals (Rr−3t)³/(8(Rr−t)). -/
theorem squared_frequency_at_inner_root (t Rr : ℝ) (ht : 0 < t) (hRr : 0 < Rr)
    (hne : (Rr - t) * (Rr - 3 * t) / 8 - (Rr ^ 2 - t ^ 2) / 8 ≠ 0) (hne1 : 8 * (Rr - t) ≠ 0) :
    (Rr - t) * (Rr - 3 * t) / 8 * (1 + t ^ 2 / ((Rr - t) * (Rr - 3 * t) / 8 - (Rr ^ 2 - t ^ 2) / 8)) ^ 2 = (Rr - 3 * t) ^ 3 / (8 * (Rr - t)) := by
  grind

end DynamicalMeanFieldTheoryOnThe
